import Mathlib

/-!
# Relay cycle of a heated plate with a bias power error

A heated plate with gain K, time constant τ and dead time θ is switched about its setpoint by an ideal relay, which adds ±d to a constant bias power. Heat loss is proportional to the temperature difference between plate and surroundings. The bias was calibrated at another temperature of the surroundings, and w is their present temperature minus the one at calibration. The symbol b is the dimensionless bias error w/(K·d), and q stands for 1 − exp(−θ/τ). For |b| < 1, the plate spends the time θ + τ·ln(1 + q(1 + b)/(1 − b)) above the setpoint and θ + τ·ln(1 + q(1 − b)/(1 + b)) below it in each cycle.
-/

open Real

namespace RelayCycleOfAHeatedPlate

/-- The arguments of the logarithms in the times above and below the setpoint have the product (1 + q)² + 4qb²/(1 − b²), for positive b other than 1 and positive q. -/
theorem mul_log_arguments_above_below_setpoint (b q : ℝ) (hb : 0 < b) (hq : 0 < q) (hne : 1 - b ≠ 0) (hne1 : 1 - b ^ 2 ≠ 0) :
    (1 + q * (1 + b) / (1 - b)) * (1 + q * (1 - b) / (1 + b)) = (1 + q) ^ 2 + 4 * q * b ^ 2 / (1 - b ^ 2) := by
  field_simp
  ring

/-- The logarithm in the time above the setpoint has the derivative 2q/(1 + q) with respect to the bias error b at b = 0, for positive q. -/
theorem deriv_log_term_above_setpoint_at_zero_bias_error (q : ℝ) (hq : 0 < q) :
    deriv (fun b ↦ log (1 + q * (1 + b) / (1 - b))) 0 = 2 * q / (1 + q) := by
  have hder : HasDerivAt (fun b ↦ log (1 + q * (1 + b) / (1 - b))) _ 0 :=
    (((((hasDerivAt_id' _).const_add 1).const_mul q).fun_div ((hasDerivAt_id' _).const_sub 1) (by positivity)).const_add 1).log (by positivity)
  rw [hder.deriv]
  ring

end RelayCycleOfAHeatedPlate
